import Mathlib

/-!
# Warm-up of a polishing pad and its slurry

A polishing pad and its slurry form a well-mixed layer with temperature Tx and constant heat capacity Cy, absorbing a constant frictional power Qy. The layer loses heat to surroundings at temperature Ta through the surface conductance Ka (heat-transfer coefficient times area). Slurry enters at temperature Ti and leaves at Tx; Ks is its constant heat-capacity flow (mass flow rate times specific heat), and Tr is the reference temperature at which its enthalpy is zero. The time since polishing began is tt. With inlet and initial temperatures equal to Ta, the rise above ambient follows the warm-up curve Qy/(Ka + Ks)·(1 − exp(−tt·(Ka + Ks)/Cy)). If the slurry instead recirculates without cooling through an insulated, well-mixed reservoir of heat capacity Ry1, the decay rates λ are the roots of the characteristic polynomial Cy·Ry1·λ² − (Cy·Ks + Ry1·(Ka + Ks))·λ + Ka·Ks.
-/

open Real

namespace WarmUpOfAPolishingPad

/-- The absorbed power, minus the surface loss, plus the slurry's enthalpy inflow, minus its enthalpy outflow, equals Qy + Ks·(Ti − Ta) − (Ka + Ks)·(Tx − Ta). The reference temperature cancels, and the two conductances add in the term containing the layer's rise above ambient. -/
theorem net_power_independent_of_reference_temperature (Qy Ka Ks Tr Ta Tx Ti : ℝ) (hQy : 0 < Qy) (hKa : 0 < Ka) (hKs : 0 < Ks) (hTr : 0 < Tr)
    (hTa : 0 < Ta) (hTx : 0 < Tx) (hTi : 0 < Ti) :
    Qy - Ka * (Tx - Ta) + Ks * (Ti - Tr) - Ks * (Tx - Tr) = Qy + Ks * (Ti - Ta) - (Ka + Ks) * (Tx - Ta) := by
  ring

/-- Along the warm-up curve, at every positive time, the heat capacity Cy times the rate of temperature rise equals the absorbed power Qy minus the total conductance Ka + Ks times the rise. -/
theorem warm_up_curve_satisfies_energy_balance (tt Qy Cy Ka Ks : ℝ) (htt : 0 < tt) (hQy : 0 < Qy) (hCy : 0 < Cy) (hKa : 0 < Ka)
    (hKs : 0 < Ks) :
    Cy * deriv (fun tt ↦ Qy / (Ka + Ks) * (1 - exp ((-tt) * (Ka + Ks) / Cy))) tt = Qy - (Ka + Ks) * Qy / (Ka + Ks) * (1 - exp ((-tt) * (Ka + Ks) / Cy)) := by
  have hder : HasDerivAt (fun tt ↦ Qy / (Ka + Ks) * (1 - exp ((-tt) * (Ka + Ks) / Cy))) _ tt :=
    ((((hasDerivAt_id' _).fun_neg.mul_const (Ka + Ks)).div_const Cy).exp.const_sub 1).const_mul (Qy / (Ka + Ks))
  rw [hder.deriv]
  field_simp
  ring

/-- At every positive time, the time derivative of the warm-up curve is (Qy/Cy)·exp(−tt·(Ka + Ks)/Cy). -/
theorem warm_up_curve_slope (tt Qy Cy Ka Ks : ℝ) (htt : 0 < tt) (hQy : 0 < Qy) (hCy : 0 < Cy) (hKa : 0 < Ka)
    (hKs : 0 < Ks) :
    deriv (fun tt ↦ Qy / (Ka + Ks) * (1 - exp ((-tt) * (Ka + Ks) / Cy))) tt = Qy / Cy * exp ((-tt) * (Ka + Ks) / Cy) := by
  have hder : HasDerivAt (fun tt ↦ Qy / (Ka + Ks) * (1 - exp ((-tt) * (Ka + Ks) / Cy))) _ tt :=
    ((((hasDerivAt_id' _).fun_neg.mul_const (Ka + Ks)).div_const Cy).exp.const_sub 1).const_mul (Qy / (Ka + Ks))
  rw [hder.deriv]
  field_simp

/-- At λ = Ka/Cy, the characteristic polynomial of the layer coupled to the insulated reservoir takes the value −Ka·Ks·Ry1/Cy. -/
theorem characteristic_polynomial_at_surface_cooling_rate (Cy Ka Ks Ry1 : ℝ) (hCy : 0 < Cy) (hKa : 0 < Ka) (hKs : 0 < Ks) (hRy1 : 0 < Ry1) :
    Cy * Ry1 * (Ka / Cy) ^ 2 - (Cy * Ks + Ry1 * (Ka + Ks)) * (Ka / Cy) + Ka * Ks = (-Ka) * Ks * Ry1 / Cy := by
  field_simp
  ring

end WarmUpOfAPolishingPad
